import Mathlib

/-!
# Silicide and Silica against Metal Oxide and Silicon

A metal silicide MSiₓ, a metal oxide MO_y, silicon and SiO₂ compete at fixed temperature and pressure. The solids are stoichiometric, with x silicon atoms per metal atom in the silicide and y oxygen atoms per metal atom in the oxide. The free energies of formation per mole of formula units are a for MO_y, b for MSiₓ and q for SiO₂. The chemical potential of silicon per mole of atoms is m. All are counted from the elements M, Si and ½ O₂ at the chosen temperature and pressure. A phase in equilibrium has a free energy of formation equal to the sum of the chemical potentials of its atoms. The reaction MO_y + (x + y/2) Si → MSiₓ + (y/2) SiO₂ has the free energy change ΔG = b + y·q/2 − a.
-/

open Real

namespace SilicideAndSilicaAgainstMetalOxide

/-- With the metal and oxygen potentials fixed by equilibrium with MSiₓ and SiO₂, namely b − x·m and (q − m)/2, the free energy of formation of MO_y exceeds the sum of the potentials of its atoms by (x + y/2)·m − ΔG. -/
theorem oxide_free_energy_excess_on_silicide_silica_tie_line (x y a b q m : ℝ) (hx : 0 < x) (hy : 0 < y) :
    a - (b - x * m) - y * (q - m) / 2 = (x + y / 2) * m - (b + y * q / 2 - a) := by
  ring

/-- For a metal potential of b − ΔG and an oxygen potential of q/2, the potentials of the atoms in MO_y add up to its free energy of formation a. -/
theorem oxide_equilibrium_at_shifted_metal_potential (y a b q : ℝ) (hy : 0 < y) :
    b - (b + y * q / 2 - a) + y * q / 2 = a := by
  ring

end SilicideAndSilicaAgainstMetalOxide
